import Mathlib

/-!
# Mirror symmetries of the diagonal Howie–Whelan terms on the Gjønnes–Moodie lines

Electrons of wavelength λ cross a cubic crystal of edge a (a model of MnSi, space group P2₁3) at small angles to [001], with zero-layer scattering and no absorption. The incident wavevector has length 1/λ and transverse part (ξ, η)/a. The beam amplitudes obey the Howie–Whelan equations dψ/dz = iMψ, where the diagonal entry of M for beam (h, k) is

ε(h, k) = −(πλ/a²)·[h² + k² + 2(ξh + ηk)].

The theorems concern the square bracket, that is, ε without its factor −πλ/a². Its invariance under two mirror maps of the indices is a step in deriving the dark Gjønnes–Moodie lines of a forbidden reflection (H, 0) with H odd. The variables hh and kk are the beam indices h and k, Hg is H, and xi and eta are the tilt components ξ and η. All are taken as real numbers.
-/

open Real

namespace MirrorSymmetriesOfTheDiagonalHowie

/-- For tilts with η = 0 and any ξ, the bracket h² + k² + 2(ξh + ηk) has the same value for the beams (h, −k) and (h, k), where h and k are positive. -/
theorem diagonal_term_invariant_under_k_reversal_at_eta_zero (hh kk xi : ℝ) (hhh : 0 < hh) (hkk : 0 < kk) :
    hh ^ 2 + (-kk) ^ 2 + 2 * (xi * hh + 0 * (-kk)) = hh ^ 2 + kk ^ 2 + 2 * (xi * hh + 0 * kk) := by
  ring

/-- At the Bragg condition ξ = −H/2 of the reflection (H, 0) and for any η, the bracket h² + k² + 2(ξh + ηk) has the same value for the beams (H − h, k) and (h, k), where h, k and H are positive. -/
theorem diagonal_term_invariant_under_h_mirror_at_bragg_condition (hh kk Hg eta : ℝ) (hhh : 0 < hh) (hkk : 0 < kk) (hHg : 0 < Hg) :
    (Hg - hh) ^ 2 + kk ^ 2 + 2 * ((-Hg) / 2 * (Hg - hh) + eta * kk) = hh ^ 2 + kk ^ 2 + 2 * ((-Hg) / 2 * hh + eta * kk) := by
  ring

end MirrorSymmetriesOfTheDiagonalHowie
